import Mathlib

/-!
# Biaxial stress relaxation of a Maxwell film bonded to a rigid wafer

A uniform, isotropic resist film with a free top surface is bonded to a rigid wafer and undergoes a small equibiaxial strain step at time t = 0. Its volume response is elastic, with bulk modulus kk. Its shear response is a Maxwell element with shear modulus gg, relaxation time ta and viscosity gg·ta. In-plane, it acts as a volume spring 9·kk/2, a shear spring 6·gg and a dashpot 6·gg·ta in series.

The biaxial relaxation modulus (in-plane stress per step strain) is M(t) = ms·exp(−t/ts), with instantaneous modulus ms = 18·kk·gg/(3·kk + 4·gg) and relaxation time ts = ta·(1 + 4·gg/(3·kk)). The shear spring holds the fraction fs = 3·kk/(3·kk + 4·gg) of the stored energy.

Transforms are Laplace transforms multiplied by their variable sl. Ghat = gg·sl·ta/(1 + sl·ta) is the transform of the shear relaxation function gg·exp(−t/ta); the transformed biaxial modulus is 18·kk·Ghat/(3·kk + 4·Ghat).
-/

open Real

namespace BiaxialStressRelaxationOfAMaxwell

/-- The compliances 2/(9·kk) of the volume spring and 1/(6·gg) of the shear spring add up to 1/ms, the inverse of the instantaneous biaxial modulus. -/
theorem series_compliances_add_to_biaxial_compliance (kk gg ms : ℝ) (hkk : 0 < kk) (hgg : 0 < gg)
    (ems : ms = 18 * kk * gg / (3 * kk + 4 * gg)) :
    2 / (9 * kk) + 1 / (6 * gg) = 1 / ms := by
  subst ems
  field_simp
  ring

/-- The dashpot coefficient 6·gg·ta divided by the instantaneous biaxial modulus ms equals the biaxial relaxation time ts. -/
theorem dashpot_over_biaxial_modulus_eq_relaxation_time (kk gg ta ms ts : ℝ) (hkk : 0 < kk) (hgg : 0 < gg) (hta : 0 < ta)
    (ems : ms = 18 * kk * gg / (3 * kk + 4 * gg)) (ets : ts = ta * (1 + 4 * gg / (3 * kk))) :
    6 * gg * ta / ms = ts := by
  subst ets ems
  field_simp
  ring

/-- For t > 0, the time derivative of M(t) = ms·exp(−t/ts) equals −ms/(6·gg·ta) times M(t). -/
theorem biaxial_modulus_satisfies_relaxation_equation (kk gg ta t ms ts : ℝ) (hkk : 0 < kk) (hgg : 0 < gg) (hta : 0 < ta) (ht : 0 < t)
    (ems : ms = 18 * kk * gg / (3 * kk + 4 * gg)) (ets : ts = ta * (1 + 4 * gg / (3 * kk))) :
    deriv (fun t ↦ 18 * kk * gg / (3 * kk + 4 * gg) * exp ((-t) / (ta * (1 + 4 * gg / (3 * kk))))) t = (-ms) / (6 * gg * ta) * ms * exp ((-t) / ts) := by
  subst ets ems
  have hder : HasDerivAt (fun t ↦ 18 * kk * gg / (3 * kk + 4 * gg) * exp ((-t) / (ta * (1 + 4 * gg / (3 * kk))))) _ t :=
    ((hasDerivAt_id' _).fun_neg.div_const (ta * (1 + 4 * gg / (3 * kk)))).exp.const_mul (18 * kk * gg / (3 * kk + 4 * gg))
  rw [hder.deriv]
  field_simp
  ring

/-- The ratio of the instantaneous biaxial modulus ms to the shear spring stiffness 6·gg equals the shear energy fraction fs = 3·kk/(3·kk + 4·gg). -/
theorem biaxial_modulus_over_shear_spring_eq_energy_fraction (kk gg fs ms : ℝ) (hkk : 0 < kk) (hgg : 0 < gg) (efs : fs = 3 * kk / (3 * kk + 4 * gg))
    (ems : ms = 18 * kk * gg / (3 * kk + 4 * gg)) :
    ms / (6 * gg) = fs := by
  subst ems efs
  field_simp
  ring

/-- The shear relaxation time ta divided by the shear energy fraction fs equals the biaxial relaxation time ts. -/
theorem shear_time_over_energy_fraction_eq_relaxation_time (kk gg ta fs ts : ℝ) (hkk : 0 < kk) (hgg : 0 < gg) (hta : 0 < ta)
    (efs : fs = 3 * kk / (3 * kk + 4 * gg)) (ets : ts = ta * (1 + 4 * gg / (3 * kk))) :
    ta / fs = ts := by
  subst ets efs
  field_simp

/-- For Maxwell shear response and sl > 0, the transformed biaxial modulus equals 18·kk·gg·sl·ta/(3·kk + (3·kk + 4·gg)·sl·ta). -/
theorem transformed_biaxial_modulus_for_maxwell_shear (kk gg ta sl Ghat : ℝ) (hkk : 0 < kk) (hgg : 0 < gg) (hta : 0 < ta) (hsl : 0 < sl)
    (eGhat : Ghat = gg * sl * ta / (1 + sl * ta)) :
    18 * kk * Ghat / (3 * kk + 4 * Ghat) = 18 * kk * gg * sl * ta / (3 * kk + (3 * kk + 4 * gg) * sl * ta) := by
  subst eGhat
  field_simp
  ring

/-- For Maxwell shear response and sl > 0, the transformed biaxial modulus equals ms·sl·ts/(1 + sl·ts), the single-pole form with amplitude ms and relaxation time ts. -/
theorem transformed_biaxial_modulus_has_single_pole_form (kk gg ta sl Ghat ms ts : ℝ) (hkk : 0 < kk) (hgg : 0 < gg) (hta : 0 < ta) (hsl : 0 < sl)
    (eGhat : Ghat = gg * sl * ta / (1 + sl * ta))
    (ems : ms = 18 * kk * gg / (3 * kk + 4 * gg)) (ets : ts = ta * (1 + 4 * gg / (3 * kk))) :
    18 * kk * Ghat / (3 * kk + 4 * Ghat) = ms * sl * ts / (1 + sl * ts) := by
  subst ets ems eGhat
  field_simp
  ring

/-- The elastic formula for the biaxial modulus, with gg replaced directly by gg·exp(−t/ta), takes the value ms at t = 0. -/
theorem direct_substitution_gives_instantaneous_modulus_at_time_zero (kk gg ta ms : ℝ) (hkk : 0 < kk) (hgg : 0 < gg) (hta : 0 < ta)
    (ems : ms = 18 * kk * gg / (3 * kk + 4 * gg)) :
    18 * kk * gg * exp ((-0) / ta) / (3 * kk + 4 * gg * exp ((-0) / ta)) = ms := by
  subst ems
  norm_num

end BiaxialStressRelaxationOfAMaxwell
